import Mathlib

/-!
# Height and volume of a molten solder ball on circular pads

A molten solder ball has constant volume and uniform surface tension, and gravity is neglected. Its contact lines are pinned on equal circular pads. Wetting one pad, it is a spherical cap; wetting two without axial load, it is a spherical zone. Its equivalent diameter is that of a sphere of equal volume. With n wetted pads (1 or 2), height³ + 3n·(pad radius)²·height = (equivalent diameter)³.

In the first theorem, x is the height of a cap taller than a hemisphere and y is its greatest width, the diameter of its sphere. Then x(y − x) is the squared pad radius and x²(3y − 2x) is the cubed equivalent diameter.

In the second theorem, y is instead the equivalent diameter, q is the pad radius and n is the number of wetted pads.
-/

open Real

namespace HeightAndVolumeOfAMolten

/-- For a cap of height x and greatest width y, the cubed equivalent diameter x²(3y − 2x) equals x³ plus three times the squared pad radius x(y − x) times the height x. -/
theorem cap_equivalent_diameter_cubed_in_terms_of_pad_radius (x y : ℝ) (hx : 0 < x) (hy : 0 < y) :
    x ^ 2 * (3 * y - 2 * x) = x ^ 3 + 3 * x * (y - x) * x := by
  ring

/-- Substituting the approximate height y − nq²/y into height³ + 3nq²·height − y³ leaves exactly the residual −n³q⁶/y³. -/
theorem residual_of_approximate_height_in_volume_equation (y q n : ℝ) (hy : 0 < y) (hq : 0 < q) (hn : 0 < n) :
    (y - n * q ^ 2 / y) ^ 3 + 3 * n * q ^ 2 * (y - n * q ^ 2 / y) - y ^ 3 = (-n ^ 3) * q ^ 6 / y ^ 3 := by
  field_simp
  ring

end HeightAndVolumeOfAMolten
